import Mathlib

/-!
# Pressure-drop oscillation in a boiling channel

A plenum with liquid and trapped gas receives a constant mass flow and feeds a boiling channel through a liquid-filled passage; the outlet pressure is constant. Small departures from the steady state are xp (plenum pressure) and ym (mass flow leaving the plenum). Cc is the liquid mass taken up per unit rise of plenum pressure, Lc the passage length divided by its cross-section, and Sl the derivative of the steady total pressure drop with respect to mass flow.

The channel is uniformly heated, with vapour and liquid in equilibrium at equal velocity, constant properties and friction factor, and no acceleration drop. mu is mass flow × inlet subcooling enthalpy / heating power. Nb is (liquid density / vapour density − 1) × subcooling enthalpy / latent heat. kf is 1 plus the ratio of passage drop to all-liquid channel drop. Pressure drops are in units of the all-liquid channel drop at mu = 1.
-/

open Real

namespace PressureDropOscillationInABoiling

/-- With the linearised rates −ym/Cc for the pressure and (xp − Sl·ym)/Lc for the flow, the rate of change of the energy-like quantity ½·Cc·xp² + ½·Lc·ym², written out as a sum of two terms, equals −Sl·ym². -/
theorem disturbance_energy_rate_eq_neg_slope_mul_flow_sq (Cc Lc xp ym Sl : ℝ) (hCc : 0 < Cc) (hLc : 0 < Lc) (hxp : 0 < xp) (hym : 0 < ym) :
    Cc * xp * ((-ym) / Cc) + Lc * ym * ((xp - Sl * ym) / Lc) = (-Sl) * ym ^ 2 := by
  field_simp
  ring

/-- The derivative of the scaled total pressure drop kf·mu² + Nb·mu·(1 − mu)²/2 with respect to the scaled flow mu is 2·kf·mu + Nb·(1 − mu)·(1 − 3·mu)/2. -/
theorem deriv_scaled_pressure_drop (mu Nb kf : ℝ) (hmu : 0 < mu) (hNb : 0 < Nb) (hkf : 0 < kf) :
    deriv (fun mu ↦ kf * mu ^ 2 + Nb * mu * (1 - mu) ^ 2 / 2) mu = 2 * kf * mu + Nb * (1 - mu) * (1 - 3 * mu) / 2 := by
  have hder : HasDerivAt (fun mu ↦ kf * mu ^ 2 + Nb * mu * (1 - mu) ^ 2 / 2) _ mu :=
    (((hasDerivAt_id' _).fun_pow 2).const_mul kf).fun_add ((((hasDerivAt_id' _).const_mul Nb).fun_mul (((hasDerivAt_id' _).const_sub 1).fun_pow 2)).div_const 2)
  rw [hder.deriv]
  ring

/-- The bound (1 − mu)·(3·mu − 1)/(4·mu), below which kf/Nb must lie for the pressure drop to fall with rising flow, equals 1 − 3·mu/4 − 1/(4·mu). -/
theorem negative_slope_bound_expanded (mu : ℝ) (hmu : 0 < mu) :
    (1 - mu) * (3 * mu - 1) / (4 * mu) = 1 - 3 * mu / 4 - 1 / (4 * mu) := by
  field_simp
  ring

end PressureDropOscillationInABoiling
